import Mathlib

/-!
# Tapered metal plug: trial current and equivalent cylinder

A circular contact hole narrows linearly towards its floor. It has a conformal liner, insulating on the side wall, and a metal fill of uniform resistivity carrying a steady current.

In the first theorem, z is the height above the fill's lower face, r the distance from the axis, s the wall slope, b the radius of that lower face and Ic the total current. The fill has radius a = b + sz. A trial current density, used to bound the resistance from above, has components k_r = Ic·s·r/(πa³) and k_z = Ic/(πa²).

In the second theorem, b and w are the fill's two end radii for a slow taper: the hole's mouth and floor radii, each minus the liner thickness. The fill resistance is taken as resistivity times height over πbw, that of a cylinder of radius √(bw).
-/

open Real

namespace TaperedMetalPlugTrialCurrentAnd

/-- For positive z, r, s, b and Ic, the trial current density in the fill has zero divergence in cylindrical coordinates: (1/r) ∂(r k_r)/∂r + ∂k_z/∂z = 0. -/
theorem trial_current_divergence_free (z r s b Ic : ℝ) (hz : 0 < z) (hr : 0 < r) (hs : 0 < s) (hb : 0 < b) (hIc : 0 < Ic) :
    deriv (fun r ↦ r * (Ic * s * r / (π * (b + s * z) ^ 3))) r / r + deriv (fun z ↦ Ic / (π * (b + s * z) ^ 2)) z = 0 := by
  have hder1 : HasDerivAt (fun r ↦ r * (Ic * s * r / (π * (b + s * z) ^ 3))) _ r :=
    (hasDerivAt_id' _).fun_mul (((hasDerivAt_id' _).const_mul (Ic * s)).div_const (π * (b + s * z) ^ 3))
  have hder2 : HasDerivAt (fun z ↦ Ic / (π * (b + s * z) ^ 2)) _ z :=
    (hasDerivAt_const _ Ic).fun_div (((((hasDerivAt_id' _).const_mul s).const_add b).fun_pow 2).const_mul π) (by positivity)
  rw [hder1.deriv, hder2.deriv]
  field_simp
  ring

/-- For positive end radii b and w, the cross-section of a cylinder with their arithmetic mean radius, divided by that of a cylinder with their geometric mean radius, equals 1 + (b − w)²/(4bw). -/
theorem arithmetic_to_geometric_mean_cross_section_ratio (b w : ℝ) (hb : 0 < b) (hw : 0 < w) :
    ((b + w) / 2) ^ 2 / (b * w) = 1 + (b - w) ^ 2 / (4 * b * w) := by
  field_simp
  ring

end TaperedMetalPlugTrialCurrentAnd
